import Mathlib

/-!
# Slope of the open-circuit potential during replacement of a metal adlayer

An oxidant removes an m-valent metal adlayer at open circuit, as PtCl₄²⁻ does copper on platinum. Langmuir equilibrium at coverage θ gives the potential E = E_h + w ln[(1 − θ)/θ], with constant half-coverage potential E_h and w = RT/(mF).

In the first theorem, adatoms leave at a constant rate: x is the time t and y is the time t_f when the adlayer is gone. Then θ = 1 − x/y and E = E_h + w ln[x/(y − x)].

In the second, the oxidant draws the current density kQθ (k: rate constant; Q: charge per area of a full adlayer), and the interface has constant capacitance C per area. Here x is θ and y is b = Cw/Q. Charge balance gives −(dθ/dt)/k = x/(1 + y/(x(1 − x))), and the isotherm gives −(dE/dθ)/w = 1/(x(1 − x)).
-/

open Real

namespace SlopeOfTheOpenCircuitPotential

/-- For positive t and t_f with t ≠ t_f, the derivative of ln[t/(t_f − t)] with respect to t is t_f/[t(t_f − t)]. For t < t_f, this is the slope dE/dt divided by w when adatoms are removed at a constant rate. -/
theorem constant_rate_log_term_time_derivative (x y : ℝ) (hx : 0 < x) (hy : 0 < y) (hne : y - x ≠ 0) (hne1 : x * (y - x) ≠ 0) :
    deriv (fun x ↦ log (x / (y - x))) x = y / (x * (y - x)) := by
  have hder : HasDerivAt (fun x ↦ log (x / (y - x))) _ x :=
    ((hasDerivAt_id' _).fun_div ((hasDerivAt_id' _).const_sub y) hne).log (by positivity)
  rw [hder.deriv]
  field_simp
  ring

/-- For positive θ and b and nonzero denominators, the isotherm factor 1/[θ(1 − θ)] times the scaled removal rate θ/{1 + b/[θ(1 − θ)]} equals θ/[θ(1 − θ) + b]. This is the expression for the slope dE/dt divided by wk when charging of the interface is included. -/
theorem slope_factors_with_capacitance_simplify (x y : ℝ) (hx : 0 < x) (hy : 0 < y) (hne : 1 + y / (x * (1 - x)) ≠ 0)
    (hne1 : x * (1 - x) ≠ 0) (hne2 : x * (1 - x) + y ≠ 0) :
    1 / (x * (1 - x)) * x / (1 + y / (x * (1 - x))) = x / (x * (1 - x) + y) := by
  grind

end SlopeOfTheOpenCircuitPotential
